import Mathlib

/-!
# Charge states and the Frenkel product in a doped semiconductor

A semiconductor contains dilute, isolated self-interstitials with the charge states 0 and +, and vacancies with the states 0, − and 2−. The charge states are in equilibrium with the carriers, which obey Boltzmann statistics, and the temperature is fixed.

The variable v = n/n_i is the electron concentration relative to its intrinsic value. The constants are concentration ratios at v = 1: a is that of I⁺ to I⁰, b that of V⁻ to V⁰, and s that of V²⁻ to V⁰. At general v these ratios are a/v, b·v and s·v². The total concentration of each defect, relative to its neutral state, is therefore 1 + a/v for interstitials and 1 + b·v + s·v² for vacancies. Q is the product of these two sums, that is, the product of the total concentrations divided by the product of the neutral ones.
-/

open Real

namespace ChargeStatesAndTheFrenkelProduct

/-- The product Q of the two charge-state sums, written out in powers of the relative electron concentration v, has terms in 1/v, 1, v and v². -/
theorem relative_frenkel_product_expansion (v a b s Q : ℝ) (hv : 0 < v) (ha : 0 < a) (hb : 0 < b) (hs : 0 < s)
    (eQ : Q = (1 + a / v) * (1 + b * v + s * v ^ 2)) :
    Q = a / v + 1 + a * b + (b + a * s) * v + s * v ^ 2 := by
  subst eQ
  field_simp
  ring

/-- The derivative of the logarithm of the product of the two charge-state sums with respect to v, multiplied by v, equals minus the sum of the mean charge numbers of the interstitial and the vacancy. -/
theorem log_slope_eq_neg_sum_of_mean_charges (v a b s : ℝ) (hv : 0 < v) (ha : 0 < a) (hb : 0 < b) (hs : 0 < s) :
    v * deriv (fun v ↦ log ((1 + a / v) * (1 + b * v + s * v ^ 2))) v = -(a / v / (1 + a / v) - (b * v + 2 * s * v ^ 2) / (1 + b * v + s * v ^ 2)) := by
  have hder : HasDerivAt (fun v ↦ log ((1 + a / v) * (1 + b * v + s * v ^ 2))) _ v :=
    ((((hasDerivAt_const _ a).fun_div (hasDerivAt_id' _) (by positivity)).const_add 1).fun_mul ((((hasDerivAt_id' _).const_mul b).const_add 1).fun_add (((hasDerivAt_id' _).fun_pow 2).const_mul s))).log (by positivity)
  rw [hder.deriv]
  field_simp
  ring

end ChargeStatesAndTheFrenkelProduct
